import Mathlib

/-!
# Surface potential and field of a uniformly doped lateral RESURF layer

A fully depleted n-type film (thickness ts, absolute permittivity es, uniform donor density N) lies on uncharged oxide (thickness tox, absolute permittivity eo) over a grounded substrate. No flux leaves the top surface. The potential is assumed linear in depth y in the oxide and quadratic in the film, giving p·(1−y²/(2·lamsq)) there. Here p=φ(x) is the surface potential at lateral position x, and lamsq=ts·(ts/2+es·tox/eo) is the square of the decay length lam.

Poisson's equation, imposed at the surface, gives φ″=(φ−UN)/lamsq, where UN=qN·lamsq/es and q is the elementary charge. With φ=0 at the p⁺ junction (x=0) and φ=U at the n⁺ contact (x=Ls), its solution is

φ(x) = UN + ((U−UN)·sinh(x/lam) − UN·sinh((Ls−x)/lam))/sinh(Ls/lam).

Ex, Ea and Eb are the surface field φ′ (the component along −x) at x, 0 and Ls. phib is φ(x) at the balanced doping, UN=U/2.
-/

open Real

namespace SurfacePotentialAndFieldOfA

/-- At x > 0, the derivative of the surface potential φ is the surface field Ex = ((U − UN)·cosh(x/lam) + UN·cosh((Ls − x)/lam))/(lam·sinh(Ls/lam)). -/
theorem surface_field_profile (x Ls lam U UN Ex : ℝ) (hx : 0 < x) (hLs : 0 < Ls) (hlam : 0 < lam) (hU : 0 < U)
    (hUN : 0 < UN)
    (eEx : Ex = ((U - UN) * cosh (x / lam) + UN * cosh ((Ls - x) / lam)) / (lam * sinh (Ls / lam))) :
    deriv (fun x ↦ UN + ((U - UN) * sinh (x / lam) - UN * sinh ((Ls - x) / lam)) / sinh (Ls / lam)) x = Ex := by
  subst eEx
  have hder : HasDerivAt (fun x ↦ UN + ((U - UN) * sinh (x / lam) - UN * sinh ((Ls - x) / lam)) / sinh (Ls / lam)) _ x :=
    (((((hasDerivAt_id' _).div_const lam).sinh.const_mul (U - UN)).fun_sub ((((hasDerivAt_id' _).const_sub Ls).div_const lam).sinh.const_mul UN)).div_const (sinh (Ls / lam))).const_add UN
  rw [hder.deriv]
  ring

/-- At the p⁺ junction, x = 0, the derivative of the surface potential is Ea = (U − UN + UN·cosh(Ls/lam))/(lam·sinh(Ls/lam)). -/
theorem surface_field_at_junction (Ls lam U UN Ea : ℝ) (hLs : 0 < Ls) (hlam : 0 < lam) (hU : 0 < U) (hUN : 0 < UN)
    (eEa : Ea = (U - UN + UN * cosh (Ls / lam)) / (lam * sinh (Ls / lam))) :
    deriv (fun x ↦ UN + ((U - UN) * sinh (x / lam) - UN * sinh ((Ls - x) / lam)) / sinh (Ls / lam)) 0 = Ea := by
  subst eEa
  have hder : HasDerivAt (fun x ↦ UN + ((U - UN) * sinh (x / lam) - UN * sinh ((Ls - x) / lam)) / sinh (Ls / lam)) _ 0 :=
    (((((hasDerivAt_id' _).div_const lam).sinh.const_mul (U - UN)).fun_sub ((((hasDerivAt_id' _).const_sub Ls).div_const lam).sinh.const_mul UN)).div_const (sinh (Ls / lam))).const_add UN
  rw [hder.deriv]
  simp
  ring

/-- At the n⁺ contact, x = Ls, the derivative of the surface potential is Eb = ((U − UN)·cosh(Ls/lam) + UN)/(lam·sinh(Ls/lam)). -/
theorem surface_field_at_contact (Ls lam U UN Eb : ℝ) (hLs : 0 < Ls) (hlam : 0 < lam) (hU : 0 < U) (hUN : 0 < UN)
    (eEb : Eb = ((U - UN) * cosh (Ls / lam) + UN) / (lam * sinh (Ls / lam))) :
    deriv (fun x ↦ UN + ((U - UN) * sinh (x / lam) - UN * sinh ((Ls - x) / lam)) / sinh (Ls / lam)) Ls = Eb := by
  subst eEb
  have hder : HasDerivAt (fun x ↦ UN + ((U - UN) * sinh (x / lam) - UN * sinh ((Ls - x) / lam)) / sinh (Ls / lam)) _ Ls :=
    (((((hasDerivAt_id' _).div_const lam).sinh.const_mul (U - UN)).fun_sub ((((hasDerivAt_id' _).const_sub Ls).div_const lam).sinh.const_mul UN)).div_const (sinh (Ls / lam))).const_add UN
  rw [hder.deriv]
  simp
  ring

/-- For a surface potential p > 0, the displacement entering the oxide, eo/tox times the film potential at depth ts, equals p times the capacitance per unit area es·ts/lamsq. -/
theorem oxide_displacement_proportional_to_surface_potential (ts tox es eo p lamsq : ℝ) (hts : 0 < ts) (htox : 0 < tox) (hes : 0 < es) (heo : 0 < eo)
    (hp : 0 < p) (elamsq : lamsq = ts * (ts / 2 + es * tox / eo)) :
    eo * (p * (1 - ts ^ 2 / (2 * (ts * (ts / 2 + es * tox / eo))))) / tox = es * ts * p / lamsq := by
  subst elamsq
  field_simp
  ring

/-- The capacitance per unit area es·ts/lamsq equals 1/(ts/(2·es) + tox/eo), that of half the film thickness in series with the oxide. -/
theorem capacitance_is_half_film_and_oxide_in_series (ts tox es eo lamsq : ℝ) (hts : 0 < ts) (htox : 0 < tox) (hes : 0 < es) (heo : 0 < eo)
    (elamsq : lamsq = ts * (ts / 2 + es * tox / eo)) :
    es * ts / lamsq = 1 / (ts / (2 * es) + tox / eo) := by
  subst elamsq
  field_simp

/-- At the balanced doping, UN = U/2, the surface potentials at x > 0 and at the mirror point Ls − x add up to the applied voltage U. -/
theorem balanced_potentials_at_mirror_points_sum_to_voltage (x Ls lam U phib : ℝ) (hx : 0 < x) (hLs : 0 < Ls) (hlam : 0 < lam) (hU : 0 < U)
    (ephib : phib = U / 2 + ((U - U / 2) * sinh (x / lam) - U / 2 * sinh ((Ls - x) / lam)) / sinh (Ls / lam)) :
    phib + (U / 2 + ((U - U / 2) * sinh ((Ls - x) / lam) - U / 2 * sinh ((Ls - (Ls - x)) / lam)) / sinh (Ls / lam)) = U := by
  subst ephib
  ring

end SurfacePotentialAndFieldOfA
